import Mathlib

/-!
# Depletion of a vapour against its equilibrium pressure in plug flow

A dilute vapour, such as zinc in argon, passes through a condensing zone of length L. Assume an ideal gas, steady plug flow without axial diffusion, uniform temperature T and constant volumetric flow q. Condensation occurs only on a wall strip of width w, fully covered by condensate. At vapour partial pressure p, the net molar flux to the wall is hh·(p − pe)/(RT), with constant transfer velocity hh, equilibrium pressure pe and gas constant R. The balance is q·dp/dx = −hh·w·(p − pe), where x is the distance from the inlet.

The inlet partial pressure is po, and prof is the pressure profile's value at x. Further, a = hh·w·L, n = a/q and sr = pe/po. The utilisation, the fraction of entering vapour that condenses, is U = (1 − sr)(1 − exp(−n)). The molar collection rate is q·(1 − exp(−a/q))·(po − pe)/(RT).
-/

open Real

namespace DepletionOfAVapourAgainstIts

/-- The pressure profile prof = pe + (po − pe)·exp(−hh·w·x/q) satisfies the plug-flow balance: its derivative with respect to x is −(hh·w/q)·(prof − pe). -/
theorem exponential_profile_satisfies_plug_flow_balance (x hh w q po pe prof : ℝ) (hx : 0 < x) (hhh : 0 < hh) (hw : 0 < w) (hq : 0 < q)
    (hpo : 0 < po) (hpe : 0 < pe) (eprof : prof = pe + (po - pe) * exp ((-hh) * w * x / q)) :
    deriv (fun x ↦ pe + (po - pe) * exp ((-hh) * w * x / q)) x = (-(hh * w / q)) * (prof - pe) := by
  subst eprof
  have hder : HasDerivAt (fun x ↦ pe + (po - pe) * exp ((-hh) * w * x / q)) _ x :=
    ((((hasDerivAt_id' _).const_mul ((-hh) * w)).div_const q).exp.const_mul (po - pe)).const_add pe
  rw [hder.deriv]
  ring

/-- At x = 0 the exponential pressure profile equals the inlet pressure po. -/
theorem exponential_profile_starts_at_inlet_pressure (hh w q po pe : ℝ) (hhh : 0 < hh) (hw : 0 < w) (hq : 0 < q) (hpo : 0 < po) (hpe : 0 < pe) :
    pe + (po - pe) * exp ((-hh) * w * 0 / q) = po := by
  norm_num

/-- At fixed a, the flow-dependent factor q·(1 − exp(−a/q)) of the collection rate has derivative 1 − (1 + a/q)·exp(−a/q) with respect to the flow q. -/
theorem deriv_collection_rate_factor_wrt_flow (q a : ℝ) (hq : 0 < q) (ha : 0 < a) :
    deriv (fun q ↦ q * (1 - exp ((-a) / q))) q = 1 - (1 + a / q) * exp ((-a) / q) := by
  have hder : HasDerivAt (fun q ↦ q * (1 - exp ((-a) / q))) _ q :=
    (hasDerivAt_id' _).fun_mul (((hasDerivAt_const _ (-a)).fun_div (hasDerivAt_id' _) (by positivity)).exp.const_sub 1)
  rw [hder.deriv]
  field_simp
  ring

/-- The escaping fraction 1 − U, with U = (1 − sr)(1 − exp(−n)), is the sum of the equilibrium loss sr and the transfer loss (1 − sr)·exp(−n). -/
theorem total_loss_eq_equilibrium_loss_add_transfer_loss (n sr : ℝ) (hn : 0 < n) (hsr : 0 < sr) :
    1 - (1 - sr) * (1 - exp (-n)) = sr + (1 - sr) * exp (-n) := by
  ring

end DepletionOfAVapourAgainstIts
